import Mathlib

/-!
# Attraction of a molecule to a film-covered substrate

A molecule is at height z above the flat outer surface of a film of thickness t, which lies on a substrate of unlimited depth. Film and substrate are uniform continua with a sharp boundary and extend without limit sideways. The molecule is attracted by every atom with a pair energy proportional to −1/r⁶, where r is their distance, and the pair energies add up. Retardation and short-range repulsion are left out.

Above a half-space of film material alone the molecule would have the energy −A/z³, and above a half-space of substrate material alone −B/z³. Vz is its energy above the film-covered substrate, −A/z³ + (A − B)/(z + t)³, with zero at infinite separation. Ce is the weighted mean of A and B in which B has the weight (z/(z + t))³.
-/

open Real

namespace AttractionOfAMoleculeToA

/-- The energy of the molecule multiplied by −z³ equals the weighted mean of the film and substrate coefficients in which the substrate has the weight (z/(z + t))³. -/
theorem neg_height_cubed_mul_energy_eq_weighted_mean (z t A B Ce Vz : ℝ) (hz : 0 < z) (ht : 0 < t) (hA : 0 < A) (hB : 0 < B)
    (eCe : Ce = A + (B - A) * (z / (z + t)) ^ 3)
    (eVz : Vz = (-A) / z ^ 3 + (A - B) / (z + t) ^ 3) :
    (-z ^ 3) * Vz = Ce := by
  subst eVz eCe
  field_simp
  ring

/-- The force on the molecule along the outward normal, which is minus the derivative of the energy with respect to the height z, equals −3/z⁴ times a weighted mean of the film and substrate coefficients. In this mean the substrate has the weight (z/(z + t))⁴. -/
theorem force_eq_neg_three_div_height_pow_four_mul_weighted_mean (z t A B : ℝ) (hz : 0 < z) (ht : 0 < t) (hA : 0 < A) (hB : 0 < B) :
    -deriv (fun z ↦ (-A) / z ^ 3 + (A - B) / (z + t) ^ 3) z = (-3) / z ^ 4 * (A + (B - A) * (z / (z + t)) ^ 4) := by
  have hder : HasDerivAt (fun z ↦ (-A) / z ^ 3 + (A - B) / (z + t) ^ 3) _ z :=
    ((hasDerivAt_const _ (-A)).fun_div ((hasDerivAt_id' _).fun_pow 3) (by positivity)).fun_add ((hasDerivAt_const _ (A - B)).fun_div (((hasDerivAt_id' _).add_const t).fun_pow 3) (by positivity))
  rw [hder.deriv]
  field_simp
  ring

end AttractionOfAMoleculeToA
